import Mathlib

/-!
# Surface weight in the Evjen sum for rock salt: correction factors of the corner error

Rock salt is modelled by alternating point charges ±q on a simple cubic lattice, with Madelung constant M. The sum Mₙ approximates M over a cube whose half-edge is n nearest-neighbour distances. Each ion carries a weight factor 1/2 + δ for each of its coordinates on the boundary; δ = 0 is Evjen's prescription. In both theorems x is the product nδ, assumed positive.

The premise, not proved here, is the leading error for large n at fixed x, which comes from the cube's corners:

Mₙ − M ≈ (−1)ⁿ (5/72 − x/2 + 2x² − 8x³)/(√3 n⁴).

In the bracketed error polynomial, 5/72 is the Evjen term, which remains at δ = 0. The net-charge term −8x³ corresponds to the cube's total charge 8δ³(−1)ⁿq placed at the corner distance.
-/

open Real

namespace SurfaceWeightInTheEvjenSum

/-- For x = nδ > 0, the Evjen term 5/72 multiplied by the factor 1 − 36x/5 equals 5/72 − x/2, the constant and linear terms of the error polynomial. -/
theorem lowest_two_error_terms_eq_evjen_term_times_factor (x : ℝ) (hx : 0 < x) :
    5 / 72 * (1 - 36 * x / 5) = 5 / 72 - x / 2 := by
  ring

/-- For x = nδ > 0, the net-charge term −8x³ multiplied by the factor 1 − 1/(4x) equals −8x³ + 2x², the cubic and quadratic terms of the error polynomial. -/
theorem highest_two_error_terms_eq_net_charge_term_times_factor (x : ℝ) (hx : 0 < x) :
    (-8) * x ^ 3 * (1 - 1 / (4 * x)) = (-8) * x ^ 3 + 2 * x ^ 2 := by
  field_simp
  ring

end SurfaceWeightInTheEvjenSum
